import Mathlib

/-!
# Triethylgallium: sensitivity of the two channel rate constants to the yield ratio

In this model, triethylgallium loses its first ethyl group through two parallel, irreversible, first-order channels: β-hydride elimination (rate constant k_β), counted as one ethene molecule, and Ga–C homolysis (rate constant k_h), counted as one ethyl radical. With isothermal plug flow, no wall reactions and no later changes to either count, the ratio ρ of ethyl radicals to ethene equals k_h/k_β.

In the theorems, ka is the positive total rate constant k_β + k_h, taken as its value in s⁻¹, yy is ln ρ, and log is the natural logarithm. Thus k_β = ka/(1 + exp yy), k_h = ka·exp yy/(1 + exp yy), and the share of homolysis is p = ρ/(1 + ρ) = exp yy/(1 + exp yy). Derivatives are taken with respect to yy at fixed ka. They are the first-order coefficients by which an error in ln ρ enters ln k_β and ln k_h.
-/

open Real

namespace TriethylgalliumSensitivityOfTheTwoChannel

/-- At fixed total rate constant, the derivative of ln k_β with respect to ln ρ is −p = −ρ/(1 + ρ), the negative of the share of homolysis. -/
theorem deriv_log_elimination_rate_constant_eq_neg_homolysis_share (ka yy : ℝ) (hka : 0 < ka) :
    deriv (fun yy ↦ log (ka / (1 + exp yy))) yy = (-exp yy) / (1 + exp yy) := by
  have hder : HasDerivAt (fun yy ↦ log (ka / (1 + exp yy))) _ yy :=
    ((hasDerivAt_const _ ka).fun_div ((hasDerivAt_id' _).exp.const_add 1) (by positivity)).log (by positivity)
  rw [hder.deriv]
  field_simp
  ring

/-- At fixed total rate constant, the derivative of ln k_h with respect to ln ρ is 1 − p = 1 − ρ/(1 + ρ), one minus the share of homolysis. -/
theorem deriv_log_homolysis_rate_constant_eq_one_sub_homolysis_share (ka yy : ℝ) (hka : 0 < ka) :
    deriv (fun yy ↦ log (ka * exp yy / (1 + exp yy))) yy = 1 - exp yy / (1 + exp yy) := by
  have hder : HasDerivAt (fun yy ↦ log (ka * exp yy / (1 + exp yy))) _ yy :=
    (((hasDerivAt_id' _).exp.const_mul ka).fun_div ((hasDerivAt_id' _).exp.const_add 1) (by positivity)).log (by positivity)
  rw [hder.deriv]
  field_simp

end TriethylgalliumSensitivityOfTheTwoChannel
